import Mathlib

/-!
# Silicide growth in a metal/silicon multilayer mirror: period change and Bragg peak shift

In a periodic metal/silicon mirror, a compound MSiₓ (x = xs) of thickness ts per period forms, conserving atoms and area. dMs, dSs are the initial metal and silicon thicknesses; VMs, VSs, Vcs the constant molar volumes of metal, silicon and compound (per formula unit); etas is the period contraction per unit compound thickness. The metal and silicon scattering factors fMs, fSs are real, additive and phase-independent. A layer's χ = 1−Re(permittivity) equals Cs × scattering factor/molar volume, with Cs = rₑNₐλ²/π (classical electron radius rₑ, Avogadro constant Nₐ, wavelength λ). S sums χ × thickness over one period of thickness Ls; ch = S/Ls and ps = d(ln S)/d(ln λ). With normal incidence, uniform absorption and the two-wave approximation, the first-order reflectance peak obeys Bragg's law λ²/4 = Ls²−Ls·S. For wavelength-independent scattering factors, S = s0·λ² with constant s0, and lamcl is the peak wavelength.
-/

open Real

namespace SilicideGrowthInAMetalSilicon

/-- The thicknesses of the remaining metal, the remaining silicon and the compound, minus the initial period dMs + dSs, come to −ts·((VMs + xs·VSs)/Vcs − 1). -/
theorem period_change_linear_in_compound_thickness (VMs VSs Vcs xs ts dMs dSs : ℝ) (hVMs : 0 < VMs) (hVSs : 0 < VSs) (hVcs : 0 < Vcs)
    (hxs : 0 < xs) (hts : 0 < ts) (hdMs : 0 < dMs) (hdSs : 0 < dSs) :
    (dMs / VMs - ts / Vcs) * VMs + (dSs / VSs - xs * ts / Vcs) * VSs + ts - (dMs + dSs) = (-ts) * ((VMs + xs * VSs) / Vcs - 1) := by
  field_simp
  ring

/-- For the contraction coefficient etas = (VMs + xs·VSs)/Vcs − 1, Vcs times the derivative of etas with respect to Vcs, at fixed VMs, VSs and xs, equals −(1 + etas). -/
theorem contraction_coefficient_sensitivity_to_compound_volume (VMs VSs Vcs xs etas : ℝ) (hVMs : 0 < VMs) (hVSs : 0 < VSs) (hVcs : 0 < Vcs)
    (hxs : 0 < xs) (eetas : etas = (VMs + xs * VSs) / Vcs - 1) :
    Vcs * deriv (fun Vcs ↦ (VMs + xs * VSs) / Vcs - 1) Vcs = -(1 + etas) := by
  subst eetas
  have hder : HasDerivAt (fun Vcs ↦ (VMs + xs * VSs) / Vcs - 1) _ Vcs :=
    ((hasDerivAt_const _ (VMs + xs * VSs)).fun_div (hasDerivAt_id' _) (by positivity)).sub_const 1
  rw [hder.deriv]
  field_simp
  ring

/-- At fixed wavelength, the sum S of χ × thickness over the remaining metal, the remaining silicon and the compound equals its value before the reaction, Cs·(fMs·dMs/VMs + fSs·dSs/VSs), which does not contain ts. -/
theorem chi_thickness_sum_independent_of_compound_thickness (VMs VSs Vcs xs ts dMs dSs fMs fSs Cs : ℝ) (hVMs : 0 < VMs) (hVSs : 0 < VSs)
    (hVcs : 0 < Vcs) (hxs : 0 < xs) (hts : 0 < ts) (hdMs : 0 < dMs) (hdSs : 0 < dSs)
    (hfMs : 0 < fMs) (hfSs : 0 < fSs) (hCs : 0 < Cs) :
    Cs * fMs / VMs * (dMs - ts * VMs / Vcs) + Cs * fSs / VSs * (dSs - xs * ts * VSs / Vcs) + Cs * (fMs + xs * fSs) / Vcs * ts = Cs * (fMs * dMs / VMs + fSs * dSs / VSs) := by
  field_simp
  ring

/-- For positive ps and ch and a nonzero denominator, the peak shift factor K = (2 − ch)/(2 + (ps − 2)·ch) satisfies K − 1 = (1 − ps)·ch/(2 + (ps − 2)·ch). -/
theorem peak_shift_factor_minus_one (ps ch : ℝ) (hps : 0 < ps) (hch : 0 < ch) (hne : 2 + (ps - 2) * ch ≠ 0) :
    (2 - ch) / (2 + (ps - 2) * ch) - 1 = (1 - ps) * ch / (2 + (ps - 2) * ch) := by
  grind

/-- For positive s0 and Ls, the wavelength lamcl = 2·Ls/√(1 + 4·s0·Ls) satisfies Bragg's law with refraction, lamcl²/4 = Ls² − Ls·s0·lamcl². -/
theorem closed_form_wavelength_satisfies_bragg_law (s0 Ls lamcl : ℝ) (hs0 : 0 < s0) (hLs : 0 < Ls)
    (elamcl : lamcl = 2 * Ls / √(1 + 4 * s0 * Ls)) :
    lamcl ^ 2 / 4 = Ls ^ 2 - Ls * s0 * lamcl ^ 2 := by
  subst elamcl
  field_simp
  rw [Real.sq_sqrt (by positivity)]
  ring

/-- For lamcl = 2·Ls/√(1 + 4·s0·Ls) with positive Ls and fixed positive s0, the quantity Ls·(d lamcl/d Ls)/lamcl, which is d(ln lamcl)/d(ln Ls), equals 1 − s0·lamcl²/(2·Ls). -/
theorem derivative_of_log_peak_wavelength_wrt_log_period (s0 Ls lamcl : ℝ) (hs0 : 0 < s0) (hLs : 0 < Ls)
    (elamcl : lamcl = 2 * Ls / √(1 + 4 * s0 * Ls)) :
    Ls * deriv (fun Ls ↦ 2 * Ls / √(1 + 4 * s0 * Ls)) Ls / lamcl = 1 - s0 * lamcl ^ 2 / (2 * Ls) := by
  subst elamcl
  have hder : HasDerivAt (fun Ls ↦ 2 * Ls / √(1 + 4 * s0 * Ls)) _ Ls :=
    ((hasDerivAt_id' _).const_mul 2).fun_div ((((hasDerivAt_id' _).const_mul (4 * s0)).const_add 1).sqrt (by positivity)) (by positivity)
  rw [hder.deriv]
  field_simp
  ring

end SilicideGrowthInAMetalSilicon
